import Mathlib

/-!
# Chloride breakthrough in a hydroxide-form anion exchange bed

Sodium chloride solution passes in plug flow, without dispersion, through an anion resin bed in the hydroxide form. The chloride fractions x (liquid) and y (resin) obey the balance ev·∂x/∂t + w·∂x/∂z = −lam·∂y/∂t and the assumed rate law ∂y/∂t = k(f−y). Here z is distance from the inlet, t time since feeding began, ev void fraction, w superficial velocity, k the rate coefficient, and lam = (1−ev)·(bead site concentration)/(feed concentration). The equilibrium loading is f = x/(r+(1−r)x), with r the reciprocal of the selectivity coefficient for chloride over hydroxide.

In a front of constant shape (0<r<1), y = x, and the outlet rises from x₁ to x₂ in the time Δt = (r·a+b)/(k(1−r)), where a = ln(x₂/x₁) and b = ln((1−x₁)/(1−x₂)).

For r→0, f = 1 wherever x>0. In this limit, with ta = k(t−ev·z/w) and ze = k·lam·z/w, yin is y for ze<1, and xout is x = y for ze≥1, ta>ze−1.
-/

open Real

namespace ChlorideBreakthroughInAHydroxideForm

/-- The isotherm f = x/(r+(1−r)x) makes the mass-action quotient f(1−x)/((1−f)x) equal to the selectivity coefficient 1/r. -/
theorem isotherm_satisfies_mass_action (x r f : ℝ) (hx : 0 < x) (hr : 0 < r) (hne : r + (1 - r) * x ≠ 0)
    (hne1 : (1 - f) * x ≠ 0) (ef : f = x / (r + (1 - r) * x)) :
    f * (1 - x) / ((1 - f) * x) = 1 / r := by
  subst ef
  grind

/-- The equilibrium loading exceeds the liquid fraction by f − x = (1−r)x(1−x)/(r+(1−r)x). -/
theorem isotherm_height_above_diagonal (x r f : ℝ) (hx : 0 < x) (hr : 0 < r) (hne : r + (1 - r) * x ≠ 0)
    (ef : f = x / (r + (1 - r) * x)) :
    f - x = (1 - r) * x * (1 - x) / (r + (1 - r) * x) := by
  subst ef
  grind

/-- The derivative of the isotherm with respect to the liquid fraction x is r/(r+(1−r)x)². -/
theorem isotherm_slope (x r : ℝ) (hx : 0 < x) (hr : 0 < r) (hne : r + (1 - r) * x ≠ 0)
    (hne1 : (r + (1 - r) * x) ^ 2 ≠ 0) :
    deriv (fun x ↦ x / (r + (1 - r) * x)) x = r / (r + (1 - r) * x) ^ 2 := by
  have hder : HasDerivAt (fun x ↦ x / (r + (1 - r) * x)) _ x :=
    (hasDerivAt_id' _).fun_div (((hasDerivAt_id' _).const_mul (1 - r)).const_add r) hne
  rw [hder.deriv]
  ring

/-- The reciprocal of the driving force f − x, multiplied by 1−r, splits into the partial fractions r/x + 1/(1−x). -/
theorem reciprocal_driving_force_partial_fractions (x r f : ℝ) (hx : 0 < x) (hr : 0 < r) (hne : r + (1 - r) * x ≠ 0) (hne1 : f - x ≠ 0)
    (hne2 : 1 - x ≠ 0) (ef : f = x / (r + (1 - r) * x)) :
    (1 - r) / (f - x) = r / x + 1 / (1 - x) := by
  subst ef
  grind

/-- At fixed a and b, the derivative of the scaled breakthrough width k·Δt = (r·a+b)/(1−r) with respect to r is (a+b)/(1−r)². -/
theorem scaled_width_derivative_in_reciprocal_selectivity (r a b : ℝ) (hr : 0 < r) (ha : 0 < a) (hb : 0 < b) (hne : 1 - r ≠ 0)
    (hne1 : (1 - r) ^ 2 ≠ 0) :
    deriv (fun r ↦ (r * a + b) / (1 - r)) r = (a + b) / (1 - r) ^ 2 := by
  have hder : HasDerivAt (fun r ↦ (r * a + b) / (1 - r)) _ r :=
    (((hasDerivAt_id' _).mul_const a).add_const b).fun_div ((hasDerivAt_id' _).const_sub 1) hne
  rw [hder.deriv]
  ring

/-- At x = 0, the foot of the front, the driving force f − x has the derivative (1−r)/r with respect to x. -/
theorem driving_force_slope_at_foot (r : ℝ) (hr : 0 < r) (hne : r + (1 - r) * 0 ≠ 0) :
    deriv (fun x ↦ x / (r + (1 - r) * x) - x) 0 = (1 - r) / r := by
  have hder : HasDerivAt (fun x ↦ x / (r + (1 - r) * x) - x) _ 0 :=
    ((hasDerivAt_id' _).fun_div (((hasDerivAt_id' _).const_mul (1 - r)).const_add r) (by positivity)).fun_sub (hasDerivAt_id' _)
  rw [hder.deriv]
  field_simp
  ring

/-- At x = 1, the tail of the front, the driving force f − x has the derivative −(1−r) with respect to x. -/
theorem driving_force_slope_at_tail (r : ℝ) (hr : 0 < r) (hne : r + (1 - r) * 1 ≠ 0) :
    deriv (fun x ↦ x / (r + (1 - r) * x) - x) 1 = -(1 - r) := by
  have hder : HasDerivAt (fun x ↦ x / (r + (1 - r) * x) - x) _ 1 :=
    ((hasDerivAt_id' _).fun_div (((hasDerivAt_id' _).const_mul (1 - r)).const_add r) (by positivity)).fun_sub (hasDerivAt_id' _)
  rw [hder.deriv]
  ring

/-- The inlet-zone profiles of the limit r → 0, x = 1 − ze·exp(−ta) and y = 1 − exp(−ta), satisfy the chloride balance as functions of z and t. -/
theorem inlet_zone_profiles_satisfy_balance (ev k lam w z t : ℝ) (hev : 0 < ev) (hk : 0 < k) (hlam : 0 < lam) (hw : 0 < w)
    (hz : 0 < z) (ht : 0 < t) :
    ev * deriv (fun t ↦ 1 - k * lam * z / w * exp (-(k * (t - ev * z / w)))) t + w * deriv (fun z ↦ 1 - k * lam * z / w * exp (-(k * (t - ev * z / w)))) z = (-lam) * deriv (fun t ↦ 1 - exp (-(k * (t - ev * z / w)))) t := by
  have hder1 : HasDerivAt (fun t ↦ 1 - k * lam * z / w * exp (-(k * (t - ev * z / w)))) _ t :=
    ((((hasDerivAt_id' _).sub_const (ev * z / w)).const_mul k).fun_neg.exp.const_mul (k * lam * z / w)).const_sub 1
  have hder2 : HasDerivAt (fun z ↦ 1 - k * lam * z / w * exp (-(k * (t - ev * z / w)))) _ z :=
    ((((hasDerivAt_id' _).const_mul (k * lam)).div_const w).fun_mul (((((hasDerivAt_id' _).const_mul ev).div_const w).const_sub t).const_mul k).fun_neg.exp).const_sub 1
  have hder3 : HasDerivAt (fun t ↦ 1 - exp (-(k * (t - ev * z / w)))) _ t :=
    (((hasDerivAt_id' _).sub_const (ev * z / w)).const_mul k).fun_neg.exp.const_sub 1
  rw [hder1.deriv, hder2.deriv, hder3.deriv]
  field_simp
  ring

/-- The inlet-zone loading yin = 1 − exp(−ta) satisfies the rate law with f = 1: its derivative with respect to t is k(1−yin). -/
theorem inlet_zone_loading_satisfies_rate_law (ev k w z t ta yin : ℝ) (hev : 0 < ev) (hk : 0 < k) (hw : 0 < w) (hz : 0 < z)
    (ht : 0 < t) (eta : ta = k * (t - ev * z / w)) (eyin : yin = 1 - exp (-ta)) :
    deriv (fun t ↦ 1 - exp (-(k * (t - ev * z / w)))) t = k * (1 - yin) := by
  subst eyin eta
  have hder : HasDerivAt (fun t ↦ 1 - exp (-(k * (t - ev * z / w)))) _ t :=
    (((hasDerivAt_id' _).sub_const (ev * z / w)).const_mul k).fun_neg.exp.const_sub 1
  rw [hder.deriv]
  ring

/-- The downstream profile of the limit r → 0, x = y = 1 − exp(−(ta−ze+1)), satisfies the chloride balance as a function of z and t. -/
theorem downstream_profile_satisfies_balance (ev k lam w z t : ℝ) (hev : 0 < ev) (hk : 0 < k) (hlam : 0 < lam) (hw : 0 < w)
    (hz : 0 < z) (ht : 0 < t) :
    ev * deriv (fun t ↦ 1 - exp (-(k * (t - ev * z / w) - k * lam * z / w + 1))) t + w * deriv (fun z ↦ 1 - exp (-(k * (t - ev * z / w) - k * lam * z / w + 1))) z = (-lam) * deriv (fun t ↦ 1 - exp (-(k * (t - ev * z / w) - k * lam * z / w + 1))) t := by
  have hder1 : HasDerivAt (fun t ↦ 1 - exp (-(k * (t - ev * z / w) - k * lam * z / w + 1))) _ t :=
    (((((hasDerivAt_id' _).sub_const (ev * z / w)).const_mul k).sub_const (k * lam * z / w)).add_const 1).fun_neg.exp.const_sub 1
  have hder2 : HasDerivAt (fun z ↦ 1 - exp (-(k * (t - ev * z / w) - k * lam * z / w + 1))) _ z :=
    (((((((hasDerivAt_id' _).const_mul ev).div_const w).const_sub t).const_mul k).fun_sub (((hasDerivAt_id' _).const_mul (k * lam)).div_const w)).add_const 1).fun_neg.exp.const_sub 1
  rw [hder1.deriv, hder2.deriv]
  field_simp
  ring

/-- The downstream profile xout = 1 − exp(−(ta−ze+1)) satisfies the rate law with f = 1: its derivative with respect to t is k(1−xout). -/
theorem downstream_profile_satisfies_rate_law (ev k lam w z t ta ze xout : ℝ) (hev : 0 < ev) (hk : 0 < k) (hlam : 0 < lam) (hw : 0 < w)
    (hz : 0 < z) (ht : 0 < t) (eta : ta = k * (t - ev * z / w)) (eze : ze = k * lam * z / w)
    (exout : xout = 1 - exp (-(ta - ze + 1))) :
    deriv (fun t ↦ 1 - exp (-(k * (t - ev * z / w) - k * lam * z / w + 1))) t = k * (1 - xout) := by
  subst exout eze eta
  have hder : HasDerivAt (fun t ↦ 1 - exp (-(k * (t - ev * z / w) - k * lam * z / w + 1))) _ t :=
    (((((hasDerivAt_id' _).sub_const (ev * z / w)).const_mul k).sub_const (k * lam * z / w)).add_const 1).fun_neg.exp.const_sub 1
  rw [hder.deriv]
  ring

end ChlorideBreakthroughInAHydroxideForm
